import Mathlib

/-!
# Manley's formula and the maximum power of a barrier-discharge cell

A plane barrier-discharge cell has a lossless dielectric barrier of capacitance cd in series with a gas gap of capacitance cg; kap is the ratio cg/cd. The applied voltage has frequency fr and swings monotonically between −uo and +uo. The gap conducts only when the magnitude of its voltage reaches the constant discharge voltage ub, and is then held there. For peak voltages uo above the threshold Umin = ub·(cd + cg)/cd, the mean power is given by Manley's formula P = 4·fr·cd·ub·(uo − Umin). Its maximum over ub is Pmax = fr·cd²·uo²/(cd + cg). The symbol u is the loading parameter Umin/uo, except in the last theorem, where it is the barrier thickness divided by the thickness at which the discharge goes out. The logarithmic sensitivity of a function F to u is u·F′(u)/F(u).
-/

open Real

namespace ManleySFormulaAndTheMaximum

/-- The power from the area of the charge–voltage loop, fr·cd²·(uo² − U₁²)/(cd + cg), equals Manley's formula when the reignition voltage is U₁ = −uo + 2·Umin. -/
theorem charge_voltage_loop_power_eq_manley_formula (cd cg ub uo fr : ℝ) (hcd : 0 < cd) (hcg : 0 < cg) (hub : 0 < ub) (huo : 0 < uo)
    (hfr : 0 < fr) :
    fr * cd ^ 2 / (cd + cg) * (uo ^ 2 - ((-uo) + 2 * ub * (cd + cg) / cd) ^ 2) = 4 * fr * cd * ub * (uo - ub * (cd + cg) / cd) := by
  field_simp
  ring

/-- The derivative of Manley's power with respect to the discharge voltage ub vanishes at ub = cd·uo/(2(cd + cg)). -/
theorem manley_power_stationary_at_optimum_discharge_voltage (cd cg uo fr : ℝ) (hcd : 0 < cd) (hcg : 0 < cg) (huo : 0 < uo) (hfr : 0 < fr) :
    deriv (fun ub ↦ 4 * fr * cd * ub * (uo - ub * (cd + cg) / cd)) (cd * uo / (2 * (cd + cg))) = 0 := by
  have hder : HasDerivAt (fun ub ↦ 4 * fr * cd * ub * (uo - ub * (cd + cg) / cd)) _ (cd * uo / (2 * (cd + cg))) :=
    ((hasDerivAt_id' _).const_mul (4 * fr * cd)).fun_mul ((((hasDerivAt_id' _).mul_const (cd + cg)).div_const cd).const_sub uo)
  rw [hder.deriv]
  field_simp
  ring

/-- At the discharge voltage ub = cd·uo/(2(cd + cg)), Manley's power equals Pmax = fr·cd²·uo²/(cd + cg). -/
theorem manley_power_at_optimum_discharge_voltage_eq_pmax (cd cg uo fr : ℝ) (hcd : 0 < cd) (hcg : 0 < cg) (huo : 0 < uo) (hfr : 0 < fr) :
    4 * fr * cd * (cd * uo / (2 * (cd + cg))) * (uo - cd * uo / (2 * (cd + cg)) * (cd + cg) / cd) = fr * cd ^ 2 * uo ^ 2 / (cd + cg) := by
  field_simp
  ring

/-- With the discharge voltage written in terms of the loading parameter as ub = u·uo·cd/(cd + cg), Manley's power equals 4u(1 − u)·Pmax. -/
theorem manley_power_is_parabola_in_loading (cd cg uo fr u : ℝ) (hcd : 0 < cd) (hcg : 0 < cg) (huo : 0 < uo) (hfr : 0 < fr)
    (hu : 0 < u) :
    4 * fr * cd * (u * uo * cd / (cd + cg)) * (uo - u * uo * cd / (cd + cg) * (cd + cg) / cd) = 4 * u * (1 - u) * fr * cd ^ 2 * uo ^ 2 / (cd + cg) := by
  field_simp

/-- The relative shortfall from maximum power, 1 − 4u(1 − u), equals (2u − 1)². -/
theorem relative_power_shortfall_is_square (u : ℝ) (hu : 0 < u) :
    1 - 4 * u * (1 - u) = (2 * u - 1) ^ 2 := by
  ring

/-- For u > 0 and u ≠ 1, the normalized power F(u) = 4u(1 − u) has the logarithmic sensitivity u·F′(u)/F(u) = (1 − 2u)/(1 − u) to the loading parameter. -/
theorem log_sensitivity_of_power_to_loading (u : ℝ) (hu : 0 < u) (hne : 4 * u * (1 - u) ≠ 0) (hne1 : 1 - u ≠ 0) :
    u * deriv (fun u ↦ 4 * u * (1 - u)) u / (4 * u * (1 - u)) = (1 - 2 * u) / (1 - u) := by
  have hder : HasDerivAt (fun u ↦ 4 * u * (1 - u)) _ u :=
    ((hasDerivAt_id' _).const_mul 4).fun_mul ((hasDerivAt_id' _).const_sub 1)
  rw [hder.deriv]
  field_simp
  ring

/-- The logarithmic sensitivity (1 − 2u)/(1 − u) equals 2 − 1/δ, where δ = 1 − u is the margin above threshold, taken to be nonzero. -/
theorem loading_sensitivity_in_terms_of_margin (u : ℝ) (hu : 0 < u) (hne : 1 - u ≠ 0) :
    (1 - 2 * u) / (1 - u) = 2 - 1 / (1 - u) := by
  field_simp
  ring

/-- For u ≠ 1, the expressions (1 − 2u)/(1 − u) and 1/(1 − u), which are the logarithmic sensitivities of the power to the discharge voltage and to the peak voltage, add up to 2. -/
theorem voltage_sensitivities_sum_to_two (u : ℝ) (hu : 0 < u) (hne : 1 - u ≠ 0) :
    (1 - 2 * u) / (1 - u) + 1 / (1 - u) = 2 := by
  field_simp
  ring

/-- Pmax minus Manley's power equals fr·cd/(1 + cg/cd) times (uo − 2·Umin)², with Umin written as ub·(1 + cg/cd). -/
theorem pmax_minus_manley_power_is_square (cd cg ub uo fr : ℝ) (hcd : 0 < cd) (hcg : 0 < cg) (hub : 0 < ub) (huo : 0 < uo)
    (hfr : 0 < fr) :
    fr * cd ^ 2 * uo ^ 2 / (cd + cg) - 4 * fr * cd * ub * (uo - ub * (cd + cg) / cd) = fr * cd / (1 + cg / cd) * (uo - 2 * ub * (1 + cg / cd)) ^ 2 := by
  field_simp
  ring

/-- At fixed discharge voltage, capacitances and frequency, Manley's power at the peak voltage 4·Umin is three times that at 2·Umin. -/
theorem doubling_peak_voltage_from_twice_threshold_triples_power (cd cg ub fr : ℝ) (hcd : 0 < cd) (hcg : 0 < cg) (hub : 0 < ub) (hfr : 0 < fr) :
    4 * fr * cd * ub * (4 * ub * (cd + cg) / cd - ub * (cd + cg) / cd) = 3 * (4 * fr * cd * ub * (2 * ub * (cd + cg) / cd - ub * (cd + cg) / cd)) := by
  ring

/-- With the barrier capacitance written as cd = cg/kap, Manley's power equals 4·fr·cg·ub²·(κₑ/kap − 1), where κₑ = uo/ub − 1. -/
theorem manley_power_in_terms_of_capacitance_ratio (cg ub uo fr kap : ℝ) (hcg : 0 < cg) (hub : 0 < ub) (huo : 0 < uo) (hfr : 0 < fr)
    (hkap : 0 < kap) :
    4 * fr * (cg / kap) * ub * (uo - ub * (cg / kap + cg) / (cg / kap)) = 4 * fr * cg * ub ^ 2 * ((uo / ub - 1) / kap - 1) := by
  field_simp
  ring

/-- Here u is the barrier thickness divided by the extinction thickness. For u > 0 and u ≠ 1, the thickness-dependent factor of the power, F(u) = 1/u − 1, has the logarithmic sensitivity u·F′(u)/F(u) = −1/(1 − u). -/
theorem log_sensitivity_of_power_to_barrier_thickness (u : ℝ) (hu : 0 < u) (hne : 1 / u - 1 ≠ 0) (hne1 : 1 - u ≠ 0) :
    u * deriv (fun u ↦ 1 / u - 1) u / (1 / u - 1) = (-1) / (1 - u) := by
  have hder : HasDerivAt (fun u ↦ 1 / u - 1) _ u :=
    ((hasDerivAt_const _ 1).fun_div (hasDerivAt_id' _) (by positivity)).sub_const 1
  rw [hder.deriv]
  field_simp
  ring

end ManleySFormulaAndTheMaximum
